import Mathlib

/-!
# Polariton dispersion in the Hopfield model with the diamagnetic term

The lossless Hopfield model couples a light wave (operator a, angular frequency wc) to a polarisation wave (operator b, angular frequency w0):

H/ħ = wc a†a + w0 b†b + gg (a + a†)(b + b†) + Dd (a + a†)².

Here gg is the coupling and Dd the diamagnetic coefficient. The coordinates x = (a + a†)/√2 and y = (b + b†)/√2 are treated as real numbers. A squared polariton frequency z obeys (z − K11)(z − w0²) = 4 gg² wc w0, where K11 = wc² + 4 Dd wc. The lower and upper roots are zlo and zup.

For charged oscillators in a background of permittivity ε_b, Dd = gg²/w0, and Om² = 4 Dd wc is independent of wc. Om is the resonant splitting. The symbol wcsq means wc² = c²k²/ε_b at wave number k. The relative permittivity ε is defined by c²k² = ε z.
-/

open Real

namespace PolaritonDispersionInTheHopfieldModel

/-- The squared frequencies of the upper and lower polariton, given by the root formula of the dispersion relation, add up to wc² + 4 Dd wc + w0². -/
theorem sum_of_squared_polariton_frequencies (wc w0 gg Dd K11 zlo zup : ℝ) (hwc : 0 < wc) (hw0 : 0 < w0) (hgg : 0 < gg) (hDd : 0 < Dd)
    (eK11 : K11 = wc ^ 2 + 4 * Dd * wc)
    (ezlo : zlo = (K11 + w0 ^ 2 - √((K11 - w0 ^ 2) ^ 2 + 16 * gg ^ 2 * wc * w0)) / 2)
    (ezup : zup = (K11 + w0 ^ 2 + √((K11 - w0 ^ 2) ^ 2 + 16 * gg ^ 2 * wc * w0)) / 2) :
    zup + zlo = wc ^ 2 + 4 * Dd * wc + w0 ^ 2 := by
  subst ezup ezlo eK11
  ring

/-- With Dd = gg²/w0 and for positive x and y, the coordinate terms of H/ħ equal the sum of squares wc x²/2 + w0 (y + 2 gg x/w0)²/2. -/
theorem diamagnetic_term_completes_the_square (wc w0 gg x y : ℝ) (hwc : 0 < wc) (hw0 : 0 < w0) (hgg : 0 < gg) (hx : 0 < x) (hy : 0 < y) :
    wc * x ^ 2 / 2 + w0 * y ^ 2 / 2 + 2 * gg * x * y + 2 * (gg ^ 2 / w0) * x ^ 2 = wc * x ^ 2 / 2 + w0 * (y + 2 * gg * x / w0) ^ 2 / 2 := by
  field_simp
  ring

/-- For a positive squared polariton frequency z ≠ w0², the squared photon frequency wcsq = z (w0² + Om² − z)/(w0² − z) satisfies the dispersion relation (z − wcsq − Om²)(z − w0²) = Om² w0². -/
theorem squared_photon_frequency_solves_dispersion_relation (w0 Om z wcsq : ℝ) (hw0 : 0 < w0) (hOm : 0 < Om) (hz : 0 < z) (hne : w0 ^ 2 - z ≠ 0)
    (ewcsq : wcsq = z * (w0 ^ 2 + Om ^ 2 - z) / (w0 ^ 2 - z)) :
    (z - wcsq - Om ^ 2) * (z - w0 ^ 2) = Om ^ 2 * w0 ^ 2 := by
  subst ewcsq
  field_simp
  ring

/-- At fixed w0 and Om and for positive z ≠ w0², the derivative of the squared photon frequency z (w0² + Om² − z)/(w0² − z) with respect to the squared polariton frequency z is 1 + Om² w0²/(w0² − z)². -/
theorem derivative_of_squared_photon_frequency (w0 Om z : ℝ) (hw0 : 0 < w0) (hOm : 0 < Om) (hz : 0 < z) (hne : w0 ^ 2 - z ≠ 0)
    (hne1 : (w0 ^ 2 - z) ^ 2 ≠ 0) :
    deriv (fun z ↦ z * (w0 ^ 2 + Om ^ 2 - z) / (w0 ^ 2 - z)) z = 1 + Om ^ 2 * w0 ^ 2 / (w0 ^ 2 - z) ^ 2 := by
  have hder : HasDerivAt (fun z ↦ z * (w0 ^ 2 + Om ^ 2 - z) / (w0 ^ 2 - z)) _ z :=
    ((hasDerivAt_id' _).fun_mul ((hasDerivAt_id' _).const_sub (w0 ^ 2 + Om ^ 2))).fun_div ((hasDerivAt_id' _).const_sub (w0 ^ 2)) hne
  rw [hder.deriv]
  field_simp
  ring

/-- For positive z ≠ w0² and wcsq = z (w0² + Om² − z)/(w0² − z), the ratio wcsq/z, which is the permittivity ratio ε/ε_b, equals 1 + Om²/(w0² − z). -/
theorem permittivity_ratio_from_dispersion (w0 Om z wcsq : ℝ) (hw0 : 0 < w0) (hOm : 0 < Om) (hz : 0 < z) (hne : w0 ^ 2 - z ≠ 0)
    (ewcsq : wcsq = z * (w0 ^ 2 + Om ^ 2 - z) / (w0 ^ 2 - z)) :
    wcsq / z = 1 + Om ^ 2 / (w0 ^ 2 - z) := by
  subst ewcsq
  field_simp
  ring

end PolaritonDispersionInTheHopfieldModel
